import Mathlib

/-!
# Space-charge aberration of a nonuniform converging electron beam

A slender electron beam of generalized perveance K converges, with small half-angle a, from the plane z = 0 toward an axial point at distance L. The relative radius x is a ray's radius divided by the local beam radius. The current density is proportional to 1 − b·x², with nonuniformity 0 < b ≤ 1. A weak ideal thin lens of strength kap at z = 0 changes the slope of a ray at radius r by −kap·r.

The premises, to first order in K and kap, are that space charge displaces a ray outward in the focal plane by K·L·(2x − b·x³)/(a(2 − b)) and that the lens adds −kap·a·L²·x. The total is written B·f(x), with B = K·L·b/(a(2 − b)) and f(x) = q·x − x³, where the linear coefficient q is set by the lens. The theorems are algebraic identities for this displacement.
-/

open Real

namespace SpaceChargeAberrationOfANonuniform

/-- For the lens strength kap = K(8 − 3b)/(4a²L(2 − b)), the space-charge and lens displacements in the focal plane add up to B·(3x/4 − x³), with B = K·L·b/(a(2 − b)). -/
theorem refocused_displacement_has_linear_coefficient_three_quarters (a L K x b kap : ℝ) (ha : 0 < a) (hL : 0 < L) (hK : 0 < K) (hx : 0 < x) (hb : 0 < b)
    (hne : 4 * a ^ 2 * L * (2 - b) ≠ 0) (hne1 : a * (2 - b) ≠ 0)
    (ekap : kap = K * (8 - 3 * b) / (4 * a ^ 2 * L * (2 - b))) :
    K * L / (a * (2 - b)) * (2 * x - b * x ^ 3) - kap * a * L ^ 2 * x = K * L * b / (a * (2 - b)) * (3 * x / 4 - x ^ 3) := by
  subst ekap
  field_simp
  ring

/-- In units of B, the displacement at the edge, f(1) = q − 1, minus twice the displacement at half the edge radius, f(1/2) = q/2 − 1/8, equals −3/4 for every q > 0. -/
theorem edge_minus_twice_half_radius_displacement_independent_of_lens (q : ℝ) (hq : 0 < q) :
    q - 1 - 2 * (q / 2 - 1 / 8) = (-3) / 4 := by
  ring

end SpaceChargeAberrationOfANonuniform
